import Mathlib

/-!
# Strain and polarisation in a model improper ferroelectric

A single-domain improper ferroelectric, with the cubic coupling of hexagonal YMnO₃, is modelled by the energy density

F = al·Q²/2 + be·Q⁴/4 + ds·s·Q² + Cs·s²/2 + (p − x·gc·Q³)²/(2x) − Ef·p.

Here Q is the dimensionless primary order parameter, s the strain measured from the parent phase, p the polarisation and Ef the electric field. The coefficient al is a₀(T − T_c), with temperature T, transition temperature T_c and a constant a₀; be is the quartic coefficient, ds the strain coupling and Cs the elastic stiffness. The term −gc·p·Q³ couples polarisation and order parameter, and x is ∂p/∂Ef at fixed Q, with the vacuum permittivity included. Bs stands for be − 2ds²/Cs. Q, be, Cs, ds, gc and x are positive.
-/

open Real

namespace StrainAndPolarisationInAModel

/-- At fixed order parameter, strain and field, the derivative of the energy density with respect to the polarisation vanishes at p = x·Ef + x·gc·Q³. -/
theorem energy_stationary_in_polarisation (Q be Cs ds gc x al s Ef : ℝ) (hQ : 0 < Q) (hbe : 0 < be) (hCs : 0 < Cs) (hds : 0 < ds)
    (hgc : 0 < gc) (hx : 0 < x) :
    deriv (fun p ↦ al * Q ^ 2 / 2 + be * Q ^ 4 / 4 + ds * s * Q ^ 2 + Cs * s ^ 2 / 2 + (p - x * gc * Q ^ 3) ^ 2 / (2 * x) - Ef * p) (x * Ef + x * gc * Q ^ 3) = 0 := by
  have hder : HasDerivAt (fun p ↦ al * Q ^ 2 / 2 + be * Q ^ 4 / 4 + ds * s * Q ^ 2 + Cs * s ^ 2 / 2 + (p - x * gc * Q ^ 3) ^ 2 / (2 * x) - Ef * p) _ (x * Ef + x * gc * Q ^ 3) :=
    (((((hasDerivAt_id' _).sub_const (x * gc * Q ^ 3)).fun_pow 2).div_const (2 * x)).const_add (al * Q ^ 2 / 2 + be * Q ^ 4 / 4 + ds * s * Q ^ 2 + Cs * s ^ 2 / 2)).fun_sub ((hasDerivAt_id' _).const_mul Ef)
  rw [hder.deriv]
  field_simp
  ring

/-- At fixed order parameter, polarisation and field, the stress, which is the derivative of the energy density with respect to the strain, vanishes at s = −ds·Q²/Cs. -/
theorem stress_zero_at_spontaneous_strain (Q be Cs ds gc x al p Ef : ℝ) (hQ : 0 < Q) (hbe : 0 < be) (hCs : 0 < Cs) (hds : 0 < ds)
    (hgc : 0 < gc) (hx : 0 < x) :
    deriv (fun s ↦ al * Q ^ 2 / 2 + be * Q ^ 4 / 4 + ds * s * Q ^ 2 + Cs * s ^ 2 / 2 + (p - x * gc * Q ^ 3) ^ 2 / (2 * x) - Ef * p) ((-ds) * Q ^ 2 / Cs) = 0 := by
  have hder : HasDerivAt (fun s ↦ al * Q ^ 2 / 2 + be * Q ^ 4 / 4 + ds * s * Q ^ 2 + Cs * s ^ 2 / 2 + (p - x * gc * Q ^ 3) ^ 2 / (2 * x) - Ef * p) _ ((-ds) * Q ^ 2 / Cs) :=
    ((((((hasDerivAt_id' _).const_mul ds).mul_const (Q ^ 2)).const_add (al * Q ^ 2 / 2 + be * Q ^ 4 / 4)).fun_add ((((hasDerivAt_id' _).fun_pow 2).const_mul Cs).div_const 2)).add_const ((p - x * gc * Q ^ 3) ^ 2 / (2 * x))).sub_const (Ef * p)
  rw [hder.deriv]
  grind

/-- At zero field, with the strain −ds·Q²/Cs and the polarisation x·gc·Q³ inserted, the energy density equals al·Q²/2 + Bs·Q⁴/4. -/
theorem zero_field_energy_with_renormalised_quartic_coefficient (Q be Cs ds gc x al Bs : ℝ) (hQ : 0 < Q) (hbe : 0 < be) (hCs : 0 < Cs) (hds : 0 < ds)
    (hgc : 0 < gc) (hx : 0 < x) (eBs : Bs = be - 2 * ds ^ 2 / Cs) :
    al * Q ^ 2 / 2 + be * Q ^ 4 / 4 + ds * ((-ds) * Q ^ 2 / Cs) * Q ^ 2 + Cs * ((-ds) * Q ^ 2 / Cs) ^ 2 / 2 + (x * gc * Q ^ 3 - x * gc * Q ^ 3) ^ 2 / (2 * x) - 0 * (x * gc * Q ^ 3) = al * Q ^ 2 / 2 + Bs * Q ^ 4 / 4 := by
  subst eBs
  field_simp
  ring

end StrainAndPolarisationInAModel
